import Mathlib

/-!
# Crossover from reaction to diffusion control in silicon oxidation

Initially bare silicon oxidises by steady oxidant diffusion through the oxide (coefficient D) and a first-order interface reaction (rate constant k); gas transfer is fast. The oxide thickness at time t is xs = (A/2)(√(1 + 4Bt/A²) − 1), solving xs² + A·xs = Bt. Here A = 2D/k and B = 2DC*/Nox, with C* the equilibrium oxidant concentration in the oxide and Nox the oxidant molecules consumed per oxide volume. The linear rate constant is L = B/A = kC*/Nox. Diffusion and reaction resistances are equal at the crossover thickness A/2.

With b = 1/(k_B·T) at temperature T, Arrhenius laws are assumed: B = Bp·exp(−eb·b), L = Lp·exp(−el·b), D = Dp·exp(−ed·b), k = kp·exp(−ek·b), C* = Cp·exp(−Hs·b). Nox and the prefactors Bp, Lp, Dp, kp, Cp are constant; eb, el, ed, ek are activation energies, and Hs is the solution enthalpy.
-/

open Real

namespace CrossoverFromReactionToDiffusionControl

/-- At any time t > 0, the oxide thickness xs grows at the rate B/(A + 2·xs). -/
theorem growth_rate_at_thickness (t A B xs : ℝ) (ht : 0 < t) (hA : 0 < A) (hB : 0 < B) (hne : A + 2 * xs ≠ 0)
    (exs : xs = A / 2 * (√(1 + 4 * B * t / A ^ 2) - 1)) :
    deriv (fun t ↦ A / 2 * (√(1 + 4 * B * t / A ^ 2) - 1)) t = B / (A + 2 * xs) := by
  subst exs
  have hder : HasDerivAt (fun t ↦ A / 2 * (√(1 + 4 * B * t / A ^ 2) - 1)) _ t :=
    ((((((hasDerivAt_id' _).const_mul (4 * B)).div_const (A ^ 2)).const_add 1).sqrt (by positivity)).sub_const 1).const_mul (A / 2)
  rw [hder.deriv]
  grind

/-- At the time t = 3A²/(4B), the oxide thickness equals the crossover thickness A/2. -/
theorem crossover_thickness_reached_at_crossover_time (A B : ℝ) (hA : 0 < A) (hB : 0 < B) :
    A / 2 * (√(1 + 4 * B * (3 * A ^ 2 / (4 * B)) / A ^ 2) - 1) = A / 2 := by
  field_simp
  ring

/-- At the crossover time 3A²/(4B), the growth rate is B/(2A), half the linear rate constant B/A. -/
theorem growth_rate_at_crossover_is_half_linear_rate_constant (A B : ℝ) (hA : 0 < A) (hB : 0 < B) :
    deriv (fun t ↦ A / 2 * (√(1 + 4 * B * t / A ^ 2) - 1)) (3 * A ^ 2 / (4 * B)) = B / (2 * A) := by
  have hder : HasDerivAt (fun t ↦ A / 2 * (√(1 + 4 * B * t / A ^ 2) - 1)) _ (3 * A ^ 2 / (4 * B)) :=
    ((((((hasDerivAt_id' _).const_mul (4 * B)).div_const (A ^ 2)).const_add 1).sqrt (by positivity)).sub_const 1).const_mul (A / 2)
  rw [hder.deriv]
  field_simp
  ring

/-- At any time t > 0, the local growth exponent (t/xs)·dxs/dt equals (A + xs)/(A + 2·xs). -/
theorem local_growth_exponent (t A B xs : ℝ) (ht : 0 < t) (hA : 0 < A) (hB : 0 < B) (hne : xs ≠ 0)
    (hne1 : A + 2 * xs ≠ 0) (exs : xs = A / 2 * (√(1 + 4 * B * t / A ^ 2) - 1)) :
    t * deriv (fun t ↦ A / 2 * (√(1 + 4 * B * t / A ^ 2) - 1)) t / xs = (A + xs) / (A + 2 * xs) := by
  subst exs
  have hder : HasDerivAt (fun t ↦ A / 2 * (√(1 + 4 * B * t / A ^ 2) - 1)) _ t :=
    ((((((hasDerivAt_id' _).const_mul (4 * B)).div_const (A ^ 2)).const_add 1).sqrt (by positivity)).sub_const 1).const_mul (A / 2)
  rw [hder.deriv]
  grind

/-- At the crossover time 3A²/(4B), the local growth exponent, time multiplied by growth rate and divided by thickness, equals 3/4. -/
theorem growth_exponent_at_crossover_is_three_quarters (A B : ℝ) (hA : 0 < A) (hB : 0 < B)
    (hne : A / 2 * (√(1 + 4 * B * (3 * A ^ 2 / (4 * B)) / A ^ 2) - 1) ≠ 0) :
    3 * A ^ 2 / (4 * B) * deriv (fun t ↦ A / 2 * (√(1 + 4 * B * t / A ^ 2) - 1)) (3 * A ^ 2 / (4 * B)) / (A / 2 * (√(1 + 4 * B * (3 * A ^ 2 / (4 * B)) / A ^ 2) - 1)) = 3 / 4 := by
  have hder : HasDerivAt (fun t ↦ A / 2 * (√(1 + 4 * B * t / A ^ 2) - 1)) _ (3 * A ^ 2 / (4 * B)) :=
    ((((((hasDerivAt_id' _).const_mul (4 * B)).div_const (A ^ 2)).const_add 1).sqrt (by positivity)).sub_const 1).const_mul (A / 2)
  rw [hder.deriv]
  field_simp
  ring

/-- With Arrhenius laws for B and L, the derivative of ln A = ln(B/L) with respect to b = 1/(k_B·T) is el − eb. -/
theorem arrhenius_slope_of_rate_constant_ratio (b eb el Bp Lp : ℝ) (hb : 0 < b) (heb : 0 < eb) (hel : 0 < el) (hBp : 0 < Bp)
    (hLp : 0 < Lp) :
    deriv (fun b ↦ log (Bp * exp ((-eb) * b) / (Lp * exp ((-el) * b)))) b = el - eb := by
  have hder : HasDerivAt (fun b ↦ log (Bp * exp ((-eb) * b) / (Lp * exp ((-el) * b)))) _ b :=
    ((((hasDerivAt_id' _).const_mul (-eb)).exp.const_mul Bp).fun_div (((hasDerivAt_id' _).const_mul (-el)).exp.const_mul Lp) (by positivity)).log (by positivity)
  rw [hder.deriv]
  field_simp
  ring

/-- With Arrhenius laws for B and L, the logarithm of the crossover time 3B/(4L²) has the derivative 2·el − eb with respect to b = 1/(k_B·T). -/
theorem arrhenius_slope_of_crossover_time (b eb el Bp Lp : ℝ) (hb : 0 < b) (heb : 0 < eb) (hel : 0 < el) (hBp : 0 < Bp)
    (hLp : 0 < Lp) :
    deriv (fun b ↦ log (3 * Bp * exp ((-eb) * b) / (4 * (Lp * exp ((-el) * b)) ^ 2))) b = 2 * el - eb := by
  have hder : HasDerivAt (fun b ↦ log (3 * Bp * exp ((-eb) * b) / (4 * (Lp * exp ((-el) * b)) ^ 2))) _ b :=
    ((((hasDerivAt_id' _).const_mul (-eb)).exp.const_mul (3 * Bp)).fun_div (((((hasDerivAt_id' _).const_mul (-el)).exp.const_mul Lp).fun_pow 2).const_mul 4) (by positivity)).log (by positivity)
  rw [hder.deriv]
  field_simp
  ring

/-- The activation energy −d(ln B)/db of the parabolic rate constant B = 2DC*/Nox is ed + Hs, the activation energy of diffusion plus the solution enthalpy. -/
theorem activation_energy_of_parabolic_rate_constant (Nox b ed Hs Dp Cp : ℝ) (hNox : 0 < Nox) (hb : 0 < b) (hed : 0 < ed) (hHs : 0 < Hs)
    (hDp : 0 < Dp) (hCp : 0 < Cp) :
    -deriv (fun b ↦ log (2 * Dp * exp ((-ed) * b) * Cp * exp ((-Hs) * b) / Nox)) b = ed + Hs := by
  have hder : HasDerivAt (fun b ↦ log (2 * Dp * exp ((-ed) * b) * Cp * exp ((-Hs) * b) / Nox)) _ b :=
    ((((((hasDerivAt_id' _).const_mul (-ed)).exp.const_mul (2 * Dp)).mul_const Cp).fun_mul ((hasDerivAt_id' _).const_mul (-Hs)).exp).div_const Nox).log (by positivity)
  rw [hder.deriv]
  field_simp
  ring

/-- The activation energy −d(ln L)/db of the linear rate constant L = kC*/Nox is ek + Hs, the activation energy of the interface reaction plus the solution enthalpy. -/
theorem activation_energy_of_linear_rate_constant (Nox b ek Hs kp Cp : ℝ) (hNox : 0 < Nox) (hb : 0 < b) (hek : 0 < ek) (hHs : 0 < Hs)
    (hkp : 0 < kp) (hCp : 0 < Cp) :
    -deriv (fun b ↦ log (kp * exp ((-ek) * b) * Cp * exp ((-Hs) * b) / Nox)) b = ek + Hs := by
  have hder : HasDerivAt (fun b ↦ log (kp * exp ((-ek) * b) * Cp * exp ((-Hs) * b) / Nox)) _ b :=
    ((((((hasDerivAt_id' _).const_mul (-ek)).exp.const_mul kp).mul_const Cp).fun_mul ((hasDerivAt_id' _).const_mul (-Hs)).exp).div_const Nox).log (by positivity)
  rw [hder.deriv]
  field_simp
  ring

/-- With Arrhenius laws for D and k, the derivative of ln A = ln(2D/k) with respect to b = 1/(k_B·T) is ek − ed, the activation energy of the reaction minus that of diffusion. -/
theorem arrhenius_slope_of_diffusion_to_reaction_ratio (b ed ek Dp kp : ℝ) (hb : 0 < b) (hed : 0 < ed) (hek : 0 < ek) (hDp : 0 < Dp)
    (hkp : 0 < kp) :
    deriv (fun b ↦ log (2 * Dp * exp ((-ed) * b) / (kp * exp ((-ek) * b)))) b = ek - ed := by
  have hder : HasDerivAt (fun b ↦ log (2 * Dp * exp ((-ed) * b) / (kp * exp ((-ek) * b)))) _ b :=
    ((((hasDerivAt_id' _).const_mul (-ed)).exp.const_mul (2 * Dp)).fun_div (((hasDerivAt_id' _).const_mul (-ek)).exp.const_mul kp) (by positivity)).log (by positivity)
  rw [hder.deriv]
  field_simp
  ring

end CrossoverFromReactionToDiffusionControl
